import Mathlib

/-!
# Harmonic oscillator: the exponent in Mehler's formula and the thermal mean energy

A particle of mass m moves on a line in the potential mω²x²/2, with ω > 0. In its imaginary-time kernel ⟨x_b|exp(−τĤ/ħ)|x_a⟩, the symbols u = x_a/ℓ and v = x_b/ℓ are the end points in units of the oscillator length ℓ = √(ħ/(mω)), and z = exp(−ωτ). Mehler's formula expands this kernel in powers of z. For |z| < 1, Gaussian integration gives the Hermite sum Σ zⁿHₙ(u)Hₙ(v)/(2ⁿn!) as exp[v² − (v − zu)²/(1 − z²)]/√(1 − z²).

In canonical equilibrium at temperature T, with β = 1/(k_B·T), the symbol w = βħω is the level spacing divided by the thermal energy. With energies measured from the potential minimum, the partition function is taken as Z = 1/(2 sinh(w/2)). The mean energy is U = −∂(ln Z)/∂β, so U/(ħω) = −d(ln Z)/dw.
-/

open Real

namespace HarmonicOscillatorTheExponentInMehler

/-- For real u, v and z > 0 with 1 − z² ≠ 0, the exponent v² − (v − zu)²/(1 − z²) from the Gaussian integration equals the exponent (2zuv − z²(u² + v²))/(1 − z²) of Mehler's formula. -/
theorem mehler_exponent_over_common_denominator (u v z : ℝ) (hz : 0 < z) (hne : 1 - z ^ 2 ≠ 0) :
    v ^ 2 - (v - z * u) ^ 2 / (1 - z ^ 2) = (2 * z * u * v - z ^ 2 * (u ^ 2 + v ^ 2)) / (1 - z ^ 2) := by
  field_simp
  ring

/-- For w = βħω > 0, minus the derivative with respect to w of the logarithm of the partition function 1/(2 sinh(w/2)) equals 1/(2 tanh(w/2)). This is the mean energy in units of ħω. -/
theorem neg_deriv_log_partition_function_eq_half_coth (w : ℝ) (hw : 0 < w) :
    -deriv (fun w ↦ log (1 / (2 * sinh (w / 2)))) w = 1 / (2 * tanh (w / 2)) := by
  have hder : HasDerivAt (fun w ↦ log (1 / (2 * sinh (w / 2)))) _ w :=
    ((hasDerivAt_const _ 1).fun_div (((hasDerivAt_id' _).div_const 2).sinh.const_mul 2) (by positivity)).log (by positivity)
  rw [hder.deriv]
  simp only [Real.sinh_eq, Real.cosh_eq, Real.tanh_eq_sinh_div_cosh]
  field_simp
  ring

end HarmonicOscillatorTheExponentInMehler
